import Mathlib

/-!
# Potential Energy of an Electrostatic Comb Drive

A comb drive has n movable fingers, each between two fixed fingers. The rigid shuttle travels axially by y, towards greater overlap, and is displaced sideways by x from the centred position. Each gap is d when x = 0, the overlap length is y0 at y = 0, and b is the thickness of the structure. The linear suspension has lateral stiffness kx and axial stiffness ky. The overlap regions are parallel-plate capacitors with permittivity e0, without fringing fields, and Cs is their total capacitance. An ideal source holds the voltage V. The potential energy is that of suspension, field and source together, kx·x²/2 + ky·y²/2 − Cs·V²/2. Further, f = n·e0·b·V²/d, s = x²/d², and Us is the potential energy at given s when y has its axial equilibrium value f/(ky·(1 − s)).
-/

open Real

namespace PotentialEnergyOfAnElectrostaticComb

/-- The capacitances across the narrowed gaps d − x and the widened gaps d + x add up to 2·n·e0·b·d·(y0 + y)/(d² − x²). -/
theorem capacitance_of_displaced_comb (n b d y0 x y e0 Cs : ℝ) (hn : 0 < n) (hb : 0 < b) (hd : 0 < d) (hy0 : 0 < y0)
    (hx : 0 < x) (hy : 0 < y) (he0 : 0 < e0) (hne : d - x ≠ 0) (hne1 : d ^ 2 - x ^ 2 ≠ 0)
    (eCs : Cs = n * e0 * b * (y0 + y) * (1 / (d - x) + 1 / (d + x))) :
    Cs = 2 * n * e0 * b * d * (y0 + y) / (d ^ 2 - x ^ 2) := by
  subst eCs
  field_simp
  ring

/-- In the centred position x = 0, the derivative of the potential energy with respect to the axial travel y is the spring term ky·y minus the electrostatic force n·e0·b·V²/d. -/
theorem axial_energy_derivative_at_centre (n b d y0 V y kx ky e0 : ℝ) (hn : 0 < n) (hb : 0 < b) (hd : 0 < d) (hy0 : 0 < y0)
    (hV : 0 < V) (hy : 0 < y) (hkx : 0 < kx) (hky : 0 < ky) (he0 : 0 < e0) (hne : d - 0 ≠ 0)
    (hne1 : d + 0 ≠ 0) :
    deriv (fun y ↦ kx * 0 ^ 2 / 2 + ky * y ^ 2 / 2 - V ^ 2 * (n * e0 * b * (y0 + y) * (1 / (d - 0) + 1 / (d + 0))) / 2) y = ky * y - n * e0 * b * V ^ 2 / d := by
  have hder : HasDerivAt (fun y ↦ kx * 0 ^ 2 / 2 + ky * y ^ 2 / 2 - V ^ 2 * (n * e0 * b * (y0 + y) * (1 / (d - 0) + 1 / (d + 0))) / 2) _ y :=
    (((((hasDerivAt_id' _).fun_pow 2).const_mul ky).div_const 2).const_add (kx * 0 ^ 2 / 2)).fun_sub ((((((hasDerivAt_id' _).const_add y0).const_mul (n * e0 * b)).mul_const (1 / (d - 0) + 1 / (d + 0))).const_mul (V ^ 2)).div_const 2)
  rw [hder.deriv]
  ring

/-- Inserting the axial travel f/(ky·(1 − s)) into the potential energy gives the reduced energy kx·d²·s/2 − f·y0/(1 − s) − f²/(2·ky·(1 − s)²). -/
theorem reduced_energy_at_axial_equilibrium (d y0 kx ky f s Us : ℝ) (hd : 0 < d) (hy0 : 0 < y0) (hkx : 0 < kx) (hky : 0 < ky)
    (hf : 0 < f) (hs : 0 < s) (hne : 1 - s ≠ 0) (hne1 : 2 * ky * (1 - s) ^ 2 ≠ 0)
    (hne2 : ky * (1 - s) ≠ 0)
    (eUs : Us = kx * d ^ 2 * s / 2 - f * y0 / (1 - s) - f ^ 2 / (2 * ky * (1 - s) ^ 2)) :
    kx * d ^ 2 * s / 2 + ky * (f / (ky * (1 - s))) ^ 2 / 2 - f * (y0 + f / (ky * (1 - s))) / (1 - s) = Us := by
  subst eUs
  field_simp
  ring

end PotentialEnergyOfAnElectrostaticComb
